import Mathlib

/-!
# Subgap absorption from an exponential valence tail

A weakly absorbing film absorbs photons below its gap through transitions from a filled exponential valence tail to an empty parabolic conduction band. The light is polarised along z, with field f1·cos(om·t), amplitude f1 and angular frequency om. Fermi's golden rule applies, with no wavevector selection rule and an energy-independent mean squared matrix element.

Here hb is ħ, q1 the elementary charge, ep the vacuum permittivity, n1 the real refractive index and c1 the vacuum speed of light. S1 is the sum, per volume, of |z_fi|²·δ(E_f − E_i − hb·om) over initial and final states, with energies E_i, E_f and position matrix element z_fi.

The tail density is proportional to exp(−E/w), where E is the energy above the valence edge and w the decay energy. Transitions ending at energy x above the conduction edge then carry the weight √x·exp(−x/w).
-/

open Real

namespace SubgapAbsorptionFromAnExponentialValence

/-- For positive parameters, the golden-rule transition rate per volume, times the photon energy hb·om and divided by the intensity ep·n1·c1·f1²/2, equals π·q1²·om·S1/(ep·n1·c1), the expression for the absorption coefficient. -/
theorem absorbed_power_over_intensity_eq_absorption_coefficient (hb q1 f1 om S1 ep n1 c1 : ℝ) (hhb : 0 < hb) (hq1 : 0 < q1) (hf1 : 0 < f1) (hom : 0 < om)
    (hS1 : 0 < S1) (hep : 0 < ep) (hn1 : 0 < n1) (hc1 : 0 < c1) :
    2 * π / hb * (q1 * f1 / 2) ^ 2 * S1 * hb * om / (ep * n1 * c1 * f1 ^ 2 / 2) = π * q1 ^ 2 * om * S1 / (ep * n1 * c1) := by
  field_simp

/-- For a positive tail decay energy w, the derivative of the transition weight √x·exp(−x/w) with respect to the final-state energy x vanishes at x = w/2. -/
theorem transition_weight_stationary_at_half_decay_energy (w : ℝ) (hw : 0 < w) :
    deriv (fun x ↦ √x * exp ((-x) / w)) (w / 2) = 0 := by
  have hder : HasDerivAt (fun x ↦ √x * exp ((-x) / w)) _ (w / 2) :=
    ((hasDerivAt_id' _).sqrt (by positivity)).fun_mul ((hasDerivAt_id' _).fun_neg.div_const w).exp
  rw [hder.deriv]
  field_simp
  rw [Real.sq_sqrt (by positivity)]
  ring

end SubgapAbsorptionFromAnExponentialValence
